import Mathlib

/-!
# Strain energy and nucleation barrier of a coherent region

Under fixed pressure, a region of a crystal transforms into a new phase and stays coherent with the infinite parent matrix around it. Both phases are elastically isotropic with the same bulk modulus Kb and shear modulus sh. Unconstrained, the region would change its volume by the fraction x, equally in all directions.

For a sphere of initial radius a, the radial displacement at distance r from the centre is c·r inside and u = c·a³/r² in the matrix. For a region of any shape, ep is the trace of the strain inside it, measured from the undeformed parent. wsym is the total strain energy per volume of the region. In nucleation, sg is the interface energy per area, fd is the chemical driving force per volume minus the strain energy wsym, and z is the sphere's radius divided by the critical radius 2·sg/fd.
-/

open Real

namespace StrainEnergyAndNucleationBarrierOf

/-- In the matrix around the sphere, the radial strain, which is the derivative of the displacement with respect to r, equals −2·u/r. -/
theorem radial_strain_in_matrix (Kb sh a r x c u : ℝ) (hKb : 0 < Kb) (hsh : 0 < sh) (ha : 0 < a) (hr : 0 < r)
    (ec : c = Kb * x / (3 * Kb + 4 * sh)) (eu : u = c * a ^ 3 / r ^ 2) :
    deriv (fun r ↦ Kb * x / (3 * Kb + 4 * sh) * a ^ 3 / r ^ 2) r = (-2) * u / r := by
  subst eu ec
  have hder : HasDerivAt (fun r ↦ Kb * x / (3 * Kb + 4 * sh) * a ^ 3 / r ^ 2) _ r :=
    (hasDerivAt_const _ (Kb * x / (3 * Kb + 4 * sh) * a ^ 3)).fun_div ((hasDerivAt_id' _).fun_pow 2) (by positivity)
  rw [hder.deriv]
  field_simp
  ring

/-- At the surface of the sphere, the radial stress in excess of the applied pressure is the same on the inside and in the matrix. -/
theorem radial_stress_continuous_at_interface (Kb sh a x c : ℝ) (hKb : 0 < Kb) (hsh : 0 < sh) (ha : 0 < a)
    (ec : c = Kb * x / (3 * Kb + 4 * sh)) :
    Kb * (3 * c - x) = 2 * sh * deriv (fun r ↦ Kb * x / (3 * Kb + 4 * sh) * a ^ 3 / r ^ 2) a := by
  subst ec
  have hder : HasDerivAt (fun r ↦ Kb * x / (3 * Kb + 4 * sh) * a ^ 3 / r ^ 2) _ a :=
    (hasDerivAt_const _ (Kb * x / (3 * Kb + 4 * sh) * a ^ 3)).fun_div ((hasDerivAt_id' _).fun_pow 2) (by positivity)
  rw [hder.deriv]
  field_simp
  ring

/-- The strain energy density in the matrix at distance r from the centre of the sphere is 6·sh·c²·a⁶/r⁶. -/
theorem strain_energy_density_in_matrix (Kb sh a r x c u : ℝ) (hKb : 0 < Kb) (hsh : 0 < sh) (ha : 0 < a) (hr : 0 < r)
    (ec : c = Kb * x / (3 * Kb + 4 * sh)) (eu : u = c * a ^ 3 / r ^ 2) :
    sh * ((deriv (fun r ↦ Kb * x / (3 * Kb + 4 * sh) * a ^ 3 / r ^ 2) r) ^ 2 + 2 * (u / r) ^ 2) = 6 * sh * c ^ 2 * a ^ 6 / r ^ 6 := by
  subst eu ec
  have hder : HasDerivAt (fun r ↦ Kb * x / (3 * Kb + 4 * sh) * a ^ 3 / r ^ 2) _ r :=
    (hasDerivAt_const _ (Kb * x / (3 * Kb + 4 * sh) * a ^ 3)).fun_div ((hasDerivAt_id' _).fun_pow 2) (by positivity)
  rw [hder.deriv]
  field_simp
  ring

/-- The strain energy in the sphere and that in the matrix, 6·sh·c², both taken per volume of the sphere, add up to wsym = 2·sh·Kb·x²/(3·Kb + 4·sh). -/
theorem sphere_and_matrix_energies_sum_to_total (Kb sh x c wsym : ℝ) (hKb : 0 < Kb) (hsh : 0 < sh) (ec : c = Kb * x / (3 * Kb + 4 * sh))
    (ewsym : wsym = 2 * sh * Kb * x ^ 2 / (3 * Kb + 4 * sh)) :
    Kb * (3 * c - x) ^ 2 / 2 + 6 * sh * c ^ 2 = wsym := by
  subst ewsym ec
  field_simp
  ring

/-- The sphere itself holds the fraction 4·sh/(3·Kb + 4·sh) of the total strain energy. -/
theorem sphere_share_of_strain_energy (Kb sh x c wsym : ℝ) (hKb : 0 < Kb) (hsh : 0 < sh) (ec : c = Kb * x / (3 * Kb + 4 * sh))
    (ewsym : wsym = 2 * sh * Kb * x ^ 2 / (3 * Kb + 4 * sh)) :
    Kb * (3 * c - x) ^ 2 / 2 = wsym * 4 * sh / (3 * Kb + 4 * sh) := by
  subst ewsym ec
  field_simp
  ring

/-- With the stress trace 3·Kb·(ep − x) inside the region, the strain energy per volume, −x/6 times this trace, equals wsym. -/
theorem strain_energy_from_stress_trace (Kb sh x ep wsym : ℝ) (hKb : 0 < Kb) (hsh : 0 < sh)
    (eep : ep = 3 * Kb * x / (3 * Kb + 4 * sh))
    (ewsym : wsym = 2 * sh * Kb * x ^ 2 / (3 * Kb + 4 * sh)) :
    (-x) * 3 * Kb * (ep - x) / 6 = wsym := by
  subst ewsym eep
  field_simp
  ring

/-- A wide thin plate whose strain along its normal is ep = 3·Kb·x/(3·Kb + 4·sh), with no strain in its plane, has the strain energy density wsym. -/
theorem thin_plate_strain_energy (Kb sh x ep wsym : ℝ) (hKb : 0 < Kb) (hsh : 0 < sh)
    (eep : ep = 3 * Kb * x / (3 * Kb + 4 * sh))
    (ewsym : wsym = 2 * sh * Kb * x ^ 2 / (3 * Kb + 4 * sh)) :
    Kb * (ep - x) ^ 2 / 2 + 2 * sh * ep ^ 2 / 3 = wsym := by
  subst ewsym eep
  field_simp
  ring

/-- For a sphere of the critical radius 2·sg/fd, the interface energy minus the net driving force times the volume is 16π·sg³/(3·fd²). -/
theorem nucleation_energy_at_critical_radius (sg fd : ℝ) (hsg : 0 < sg) (hfd : 0 < fd) :
    4 * π * sg * (2 * sg / fd) ^ 2 - 4 * π * fd * (2 * sg / fd) ^ 3 / 3 = 16 * π * sg ^ 3 / (3 * fd ^ 2) := by
  field_simp
  ring

/-- For a sphere of z times the critical radius, the energy of formation is 3·z² − 2·z³ times the barrier 16π·sg³/(3·fd²). -/
theorem nucleation_energy_in_scaled_radius (sg fd z : ℝ) (hsg : 0 < sg) (hfd : 0 < fd) (hz : 0 < z) :
    4 * π * sg * (2 * sg * z / fd) ^ 2 - 4 * π * fd * (2 * sg * z / fd) ^ 3 / 3 = 16 * π * sg ^ 3 / (3 * fd ^ 2) * (3 * z ^ 2 - 2 * z ^ 3) := by
  field_simp
  ring

end StrainEnergyAndNucleationBarrierOf
